import Mathlib

/-!
# Zero-point phase of a harmonic oscillator in the Herman–Kluk propagator

The Herman–Kluk propagator carries Gaussians of fixed width along classical trajectories, here of a harmonic oscillator. In units with mass and angular frequency 1, the trajectory starting at position q and momentum p reaches position qh and momentum ph at time tt.

Let gs be the ratio of the Gaussians' width parameter to that of the well's ground state, kaps = (gs + 1/gs)/2, and sv the angular frequency times time. The prefactor C obeys C² = cos sv − i·kaps·sin sv. Its continuous phase lag, taken as given, is

θ_C = sv/2 + ½ arctan[(kaps − 1) sin sv cos sv/(cos² sv + kaps·sin² sv)].

When the force constant is suddenly multiplied by 1 + ee, the original angular frequency w becomes w√(1 + ee). Gaussians matched to the old ground state then have gs = 1/√(1 + ee) in the new well.
-/

open Real

namespace ZeroPointPhaseOfAHarmonic

/-- Along a harmonic trajectory, at any time tt > 0, the time derivative of the action expression (ph·qh − p·q)/2 equals the Lagrangian ph²/2 − qh²/2, kinetic minus potential energy. -/
theorem action_derivative_eq_lagrangian (tt q p ph qh : ℝ) (htt : 0 < tt) (eph : ph = p * cos tt - q * sin tt)
    (eqh : qh = q * cos tt + p * sin tt) :
    deriv (fun tt ↦ ((p * cos tt - q * sin tt) * (q * cos tt + p * sin tt) - p * q) / 2) tt = ph ^ 2 / 2 - qh ^ 2 / 2 := by
  subst eqh eph
  have hder : HasDerivAt (fun tt ↦ ((p * cos tt - q * sin tt) * (q * cos tt + p * sin tt) - p * q) / 2) _ tt :=
    (((((hasDerivAt_id' _).cos.const_mul p).fun_sub ((hasDerivAt_id' _).sin.const_mul q)).fun_mul (((hasDerivAt_id' _).cos.const_mul q).fun_add ((hasDerivAt_id' _).sin.const_mul p))).sub_const (p * q)).div_const 2
  rw [hder.deriv]
  ring

/-- For a stiffening ee > 0, the width ratio gs = 1/√(1 + ee) gives the mismatch factor (gs + 1/gs)/2 = (2 + ee)/(2√(1 + ee)). -/
theorem width_mismatch_after_stiffening (ee : ℝ) (hee : 0 < ee) :
    (1 / √(1 + ee) + √(1 + ee)) / 2 = (2 + ee) / (2 * √(1 + ee)) := by
  field_simp
  rw [Real.sq_sqrt (by positivity)]
  ring

/-- For any width ratio gs > 0, the derivative of the prefactor's phase lag θ_C with respect to sv equals kaps/2 at sv = 0. -/
theorem initial_slope_of_prefactor_lag (gs kaps : ℝ) (hgs : 0 < gs) (hne : (cos 0) ^ 2 + (gs + 1 / gs) / 2 * (sin 0) ^ 2 ≠ 0)
    (ekaps : kaps = (gs + 1 / gs) / 2) :
    deriv (fun sv ↦ sv / 2 + arctan (((gs + 1 / gs) / 2 - 1) * sin sv * cos sv / ((cos sv) ^ 2 + (gs + 1 / gs) / 2 * (sin sv) ^ 2)) / 2) 0 = kaps / 2 := by
  subst ekaps
  have hder : HasDerivAt (fun sv ↦ sv / 2 + arctan (((gs + 1 / gs) / 2 - 1) * sin sv * cos sv / ((cos sv) ^ 2 + (gs + 1 / gs) / 2 * (sin sv) ^ 2)) / 2) _ 0 :=
    ((hasDerivAt_id' _).div_const 2).fun_add (((((hasDerivAt_id' _).sin.const_mul ((gs + 1 / gs) / 2 - 1)).fun_mul (hasDerivAt_id' _).cos).fun_div (((hasDerivAt_id' _).cos.fun_pow 2).fun_add (((hasDerivAt_id' _).sin.fun_pow 2).const_mul ((gs + 1 / gs) / 2))) (by positivity)).arctan.div_const 2)
  rw [hder.deriv]
  simp
  ring

/-- For a stiffening ee > 0, the initial growth rate of the lag, written as half the product of the mismatch factor (2 + ee)/(2√(1 + ee)) and the new frequency w√(1 + ee), equals w/2 + ee·w/4. -/
theorem initial_lag_rate_after_stiffening (w ee : ℝ) (hw : 0 < w) (hee : 0 < ee) :
    (2 + ee) / (2 * √(1 + ee)) * w * √(1 + ee) / 2 = w / 2 + ee * w / 4 := by
  field_simp
  ring

end ZeroPointPhaseOfAHarmonic
